import Mathlib

/-!
# Interface curvature in the diffusion-limited growth of a spherical crystal: first-order terms of the interface conditions

A spherical Sb₂Te₃ crystal grows by Sb diffusion, with constant coefficient D, from a Te-rich melt at rest. The scaled Sb fraction u of the melt is 0 at flat-interface equilibrium and 1 at the crystal's composition. Local equilibrium at radius R gives, in linear approximation, the interface value u_s = ℓ/R, where the capillary length ℓ is proportional to the interface energy. The Sb balance at the interface is (1 − u_s) dR/dt = D ∂u/∂r.

At long times t, put R = qL − δ, with diffusion length L = 2√(Dt), dimensionless growth constant q and constant lag δ. In the theorems, el is ℓ, dd is δ and ep is 1/L; q, el and dd are positive. Thus u_s = el·ep/(q − dd·ep), and the left side of the balance, multiplied by L/D, is 2q(1 − u_s).
-/

open Real

namespace InterfaceCurvatureInTheDiffusionLimited

/-- The scaled interface composition u_s = ℓ/(qL − δ), as a function of 1/L, has derivative ℓ/q at 1/L = 0. -/
theorem interface_composition_first_order_coefficient (q el dd : ℝ) (hq : 0 < q) (hel : 0 < el) (hdd : 0 < dd) (hne : q - dd * 0 ≠ 0) :
    deriv (fun ep ↦ el * ep / (q - dd * ep)) 0 = el / q := by
  have hder : HasDerivAt (fun ep ↦ el * ep / (q - dd * ep)) _ 0 :=
    ((hasDerivAt_id' _).const_mul el).fun_div (((hasDerivAt_id' _).const_mul dd).const_sub q) (by positivity)
  rw [hder.deriv]
  field_simp
  ring

/-- The scaled left side of the Sb balance at the interface, 2q(1 − u_s) with u_s = ℓ/(qL − δ), has derivative −2ℓ with respect to 1/L at 1/L = 0. -/
theorem interface_balance_left_side_first_order_coefficient (q el dd : ℝ) (hq : 0 < q) (hel : 0 < el) (hdd : 0 < dd) (hne : q - dd * 0 ≠ 0) :
    deriv (fun ep ↦ 2 * q * (1 - el * ep / (q - dd * ep))) 0 = (-2) * el := by
  have hder : HasDerivAt (fun ep ↦ 2 * q * (1 - el * ep / (q - dd * ep))) _ 0 :=
    ((((hasDerivAt_id' _).const_mul el).fun_div (((hasDerivAt_id' _).const_mul dd).const_sub q) (by positivity)).const_sub 1).const_mul (2 * q)
  rw [hder.deriv]
  field_simp
  ring

end InterfaceCurvatureInTheDiffusionLimited
